import Mathlib

/-!
# EUV pulse energy noise from droplet-to-laser jitter

A laser pre-pulse hits a tin droplet offset by (x, y) from the beam axis. The extreme-ultraviolet pulse energy, relative to a centred shot, is modelled as η = exp(−2(x²+y²)/w²), with w the beam waist. The offsets x and y, the only noise source, are independent zero-mean Gaussians, each with standard deviation s, and q = s²/w². Gaussian averages are taken as given: ⟨ηⁿ⟩ = 1/(1+4nq), so the mean fractional loss is L = 4q/(1+4q) and the noise (relative standard deviation) is ρ = 4q/√(1+8q). Under static misalignment, x has mean d instead. The coefficient a in exp(−ax²) equals 2n/w² when averaging ηⁿ. For two shots j and k with centred, jointly Gaussian offsets, cc is their correlation coefficient, the same on both axes, and ⟨ηⱼηₖ⟩ = 1/[(1+4q(1+cc))(1+4q(1−cc))].
-/

open Real

namespace EuvPulseEnergyNoiseFromDroplet

/-- For q > 0, the second moment 1/(1+8q) of the normalised pulse energy minus its squared mean 1/(1+4q)² equals 16q²/[(1+8q)(1+4q)²]. -/
theorem pulse_energy_variance_closed_form (q : ℝ) (hq : 0 < q) :
    1 / (1 + 8 * q) - 1 / (1 + 4 * q) ^ 2 = 16 * q ^ 2 / ((1 + 8 * q) * (1 + 4 * q) ^ 2) := by
  field_simp
  ring

/-- For q > 0, the derivative of the noise ρ = 4q/√(1+8q) with respect to the jitter parameter q is 4(1+4q)/(√(1+8q))³. -/
theorem noise_derivative_in_jitter_parameter (q : ℝ) (hq : 0 < q) :
    deriv (fun q ↦ 4 * q / √(1 + 8 * q)) q = 4 * (1 + 4 * q) / (√(1 + 8 * q)) ^ 3 := by
  have hder : HasDerivAt (fun q ↦ 4 * q / √(1 + 8 * q)) _ q :=
    ((hasDerivAt_id' _).const_mul 4).fun_div ((((hasDerivAt_id' _).const_mul 8).const_add 1).sqrt (by positivity)) (by positivity)
  rw [hder.deriv]
  field_simp
  rw [Real.sq_sqrt (by positivity)]
  ring

/-- For positive s, a and d, the negated exponent ax² + (x−d)²/(2s²) in the misaligned Gaussian average equals (a + 1/(2s²)) times the square of x − d/(1+2as²), plus the constant ad²/(1+2as²). -/
theorem misalignment_exponent_complete_square (s a d x : ℝ) (hs : 0 < s) (ha : 0 < a) (hd : 0 < d) :
    a * x ^ 2 + (x - d) ^ 2 / (2 * s ^ 2) = (a + 1 / (2 * s ^ 2)) * (x - d / (1 + 2 * a * s ^ 2)) ^ 2 + a * d ^ 2 / (1 + 2 * a * s ^ 2) := by
  field_simp
  ring

/-- For positive q and cc, the denominator (1+4q(1+cc))(1+4q(1−cc)) of the two-shot moment ⟨ηⱼηₖ⟩ equals (1+4q)² − 16q²cc². -/
theorem two_shot_moment_denominator_eq_difference_of_squares (q cc : ℝ) (hq : 0 < q) (hcc : 0 < cc) :
    (1 + 4 * q * (1 + cc)) * (1 + 4 * q * (1 - cc)) = (1 + 4 * q) ^ 2 - 16 * q ^ 2 * cc ^ 2 := by
  ring

/-- For positive q and cc and nonzero denominators, the relative covariance of two pulse energies, (1+4q)²/[(1+4q)² − 16q²cc²] − 1, equals L²cc²/(1 − L²cc²), where L = 4q/(1+4q) is the mean fractional loss. -/
theorem relative_covariance_in_terms_of_mean_loss (q cc : ℝ) (hq : 0 < q) (hcc : 0 < cc) (hne : (1 + 4 * q) ^ 2 - 16 * q ^ 2 * cc ^ 2 ≠ 0)
    (hne1 : 1 - (4 * q / (1 + 4 * q)) ^ 2 * cc ^ 2 ≠ 0) :
    (1 + 4 * q) ^ 2 / ((1 + 4 * q) ^ 2 - 16 * q ^ 2 * cc ^ 2) - 1 = (4 * q / (1 + 4 * q)) ^ 2 * cc ^ 2 / (1 - (4 * q / (1 + 4 * q)) ^ 2 * cc ^ 2) := by
  grind

end EuvPulseEnergyNoiseFromDroplet
